import Mathlib

/-!
# Antiplane shear crack in a silicon strip

A crack runs along x = [112̄] on the (111) plane of a linear elastic silicon strip. The displacement u is along z = [11̄0] and depends only on x, y and time, with y along [111].

The cubic elastic constants C₁₁, C₁₂, C₄₄ are k11, k12, k44, and kd is C₁₁ − C₁₂. The elastic energy density is ½(mxx·gx² + 2·mxy·gx·gy + myy·gy²), with gx = ∂u/∂x and gy = ∂u/∂y.

The shear wave speed is cs and the crack speed is vs. At time tt, a signal that left the tip at time tr reaches the point a distance ep ahead of the tip.

The fracture energy is r·G₀ and the release rate of a resting crack in an unbounded body, under the released traction, is ff·G₀, where G₀ is the strip's release rate before motion. The ratio of crack speed to wave speed is bs.
-/

open Real

namespace AntiplaneShearCrackInASilicon

/-- For antiplane shear with these axes, the determinant mxx·myy − mxy² of the stiffness coefficients equals C₄₄(C₁₁ − C₁₂)/2. -/
theorem antiplane_stiffness_determinant_eq (k12 kd k44 k11 mxx mxy myy : ℝ) (hk12 : 0 < k12) (hkd : 0 < kd) (hk44 : 0 < k44)
    (ek11 : k11 = k12 + kd) (emxx : mxx = (k11 - k12 + 4 * k44) / 6)
    (emxy : mxy = (k11 - k12 - 2 * k44) / (3 * √2)) (emyy : myy = (k11 - k12 + k44) / 3) :
    mxx * myy - mxy ^ 2 = k44 * (k11 - k12) / 2 := by
  subst emyy emxy emxx ek11
  field_simp
  rw [Real.sq_sqrt (by positivity)]
  ring

/-- For a crack tip moving at constant speed, the signal's path from the tip position at emission to the point ep ahead of the current tip has length ep/(1 − vs/cs). -/
theorem signal_distance_from_emission_point (cs vs tt ep tr : ℝ) (hcs : 0 < cs) (hvs : 0 < vs) (htt : 0 < tt) (hep : 0 < ep)
    (hne : cs - vs ≠ 0) (hne1 : 1 - vs / cs ≠ 0)
    (etr : tr = (cs * tt - vs * tt - ep) / (cs - vs)) :
    vs * tt + ep - vs * tr = ep / (1 - vs / cs) := by
  subst etr
  field_simp
  ring

/-- If the ratio bs of crack speed to wave speed is (ff² − r²)/(ff² + r²), then (1 − bs)/(1 + bs) equals the square of the fracture energy divided by the square of the resting crack's release rate. -/
theorem speed_factor_eq_sq_energy_ratio (r ff bs : ℝ) (hr : 0 < r) (hff : 0 < ff) (hne : 1 + bs ≠ 0)
    (ebs : bs = (ff ^ 2 - r ^ 2) / (ff ^ 2 + r ^ 2)) :
    (1 - bs) / (1 + bs) = r ^ 2 / ff ^ 2 := by
  subst ebs
  field_simp
  ring

end AntiplaneShearCrackInASilicon
